import Mathlib

/-!
# Bethe ansatz for the six-vertex model: exclusion term and amplitude ratio

In a row of the six-vertex model, lines mark the down and left arrows. A vertex with no line or four lines has weight a, a single straight line b, a single turning line c; c2 is c², and D = (a² + b² − c2)/(2ab). The trial vector is a sum over permutations of plane waves, in which a down arrow at column y contributes a factor z^y. The numbers z are p and q for two successive lines, or z1, z2, z3 for three arrows. All are taken as real and positive, with nonzero denominators.

Summing over the end column of a line gives a right-end factor M(p) = (a² − c2 − abp)/(ab − b²p) and a left-end factor L(q) = (ab + (c2 − b²)q)/(a² − abq). For arrows j and k, sjk = 1 − 2D·zj + zj·zk. The plane-wave amplitudes are A(j,k,l) = ±sjk·sjl·skl, with the sign of the permutation.
-/

open Real

namespace BetheAnsatzForTheSixVertex

/-- The product M(p)·L(q) at the column where two successive intervals meet, less 1 for the excluded case of two lines leaving through the same edge, equals −c2·(1 − 2Dq + pq)/((a − bp)(a − bq)). -/
theorem end_factor_product_with_exclusion (a b p q D c2 : ℝ) (ha : 0 < a) (hb : 0 < b) (hp : 0 < p) (hq : 0 < q) (hD : 0 < D)
    (hne : a * b - b ^ 2 * p ≠ 0) (hne1 : a ^ 2 - a * b * q ≠ 0)
    (hne2 : (a - b * p) * (a - b * q) ≠ 0) (ec2 : c2 = a ^ 2 + b ^ 2 - 2 * a * b * D) :
    (a ^ 2 - (a ^ 2 + b ^ 2 - 2 * a * b * D) - a * b * p) / (a * b - b ^ 2 * p) * ((a * b + (a ^ 2 + b ^ 2 - 2 * a * b * D - b ^ 2) * q) / (a ^ 2 - a * b * q)) - 1 = (-c2) * (1 - 2 * D * q + p * q) / ((a - b * p) * (a - b * q)) := by
  subst ec2
  grind

/-- For three down arrows, the amplitude ratio A(1,2,3)/A(2,3,1) is the product of the two-arrow factors −s12/s21 and −s13/s31. -/
theorem three_arrow_amplitude_ratio_factorizes (D z1 z2 z3 s12 s13 s21 s23 s31 : ℝ) (hD : 0 < D) (hz1 : 0 < z1) (hz2 : 0 < z2)
    (hz3 : 0 < z3) (hne : s23 * s21 * s31 ≠ 0) (hne1 : s21 ≠ 0) (hne2 : s31 ≠ 0)
    (es12 : s12 = 1 - 2 * D * z1 + z1 * z2) (es13 : s13 = 1 - 2 * D * z1 + z1 * z3)
    (es21 : s21 = 1 - 2 * D * z2 + z1 * z2) (es23 : s23 = 1 - 2 * D * z2 + z2 * z3)
    (es31 : s31 = 1 - 2 * D * z3 + z1 * z3) :
    s12 * s13 * s23 / (s23 * s21 * s31) = (-s12) / s21 * ((-s13) / s31) := by
  subst es31 es23 es21 es13 es12
  grind

end BetheAnsatzForTheSixVertex
